import Mathlib

/-!
# Big hard spheres near a hard wall in a fluid of small hard spheres

Big hard spheres lie near a planar hard wall in a fluid of small hard spheres held at fixed chemical potential. The big-sphere density is expanded in the activity z, scaled so that the bulk density is z to leading order. At a given position, e1 is exp(−βW), with W the depletion potential of a single big sphere. With F the effective Mayer function of two big spheres, I1 is the integral of exp(−βW)·F over the second sphere's position near the wall, and J1 is the integral of F in the bulk.

Lengths are in units of the small diameter, and s is the big diameter. Overlap volumes are those of regions excluded to small-sphere centres. Aex integrates the sphere–wall overlap volume over neighbour positions within distance s of a big sphere touching the wall; Bex is half the integral of the two-sphere overlap volume over separations beyond s.
-/

open Real

namespace BigHardSpheresNearAHard

/-- For positive I1 and J1, the logarithm of the ratio of local to bulk big-sphere density, with both densities truncated after their first correction in z, has derivative I1 − J1 with respect to z at z = 0. -/
theorem deriv_log_density_ratio_at_zero_activity (e1 I1 J1 : ℝ) (he1 : 0 < e1) (hI1 : 0 < I1) (hJ1 : 0 < J1) (hne : 1 + 0 * J1 ≠ 0) :
    deriv (fun z ↦ log (e1 * (1 + z * I1) / (1 + z * J1))) 0 = I1 - J1 := by
  have hder : HasDerivAt (fun z ↦ log (e1 * (1 + z * I1) / (1 + z * J1))) _ 0 :=
    (((((hasDerivAt_id' _).mul_const I1).const_add 1).const_mul e1).fun_div (((hasDerivAt_id' _).mul_const J1).const_add 1) (by positivity)).log (by positivity)
  rw [hder.deriv]
  field_simp
  ring

/-- At contact, the overlap volume of the regions that the wall and a big sphere exclude to small-sphere centres, multiplied by 6/π, is 3s + 1. -/
theorem sphere_wall_overlap_volume_at_contact (s : ℝ) (hs : 0 < s) :
    6 / π * (π * (1 - 0) ^ 2 * (3 * s + 1 + 2 * 0) / 6) = 3 * s + 1 := by
  field_simp
  ring

/-- A plane at distance (s − 1)/2 from the centre of a sphere of radius (s + 1)/2 cuts off a cap whose squared base radius is s. -/
theorem exclusion_cap_base_radius_sq (s : ℝ) (hs : 0 < s) :
    (s + 1) ^ 2 / 4 - (s - 1) ^ 2 / 4 = s := by
  ring

/-- With the given closed forms of Aex and Bex, 36(Aex + Bex)/(π²s³) equals 12 + 21/(2s) + 12/(5s²) + 1/(10s³). For s > 4, this is the coefficient of the product of the big-sphere packing fraction and the small-sphere reservoir packing fraction in −ln(contact density/bulk density) of the big spheres. -/
theorem contact_cross_coefficient_from_overlap_integrals (s Aex Bex : ℝ) (hs : 0 < s)
    (eAex : Aex = π ^ 2 / 6 * (s ^ 3 + s ^ 2 / 2 - s / 10 - 1 / 15))
    (eBex : Bex = π ^ 2 / 6 * (s ^ 3 + 5 * s ^ 2 / 4 + s / 2 + 1 / 12)) :
    36 / (π ^ 2 * s ^ 3) * (Aex + Bex) = 12 + 21 / (2 * s) + 12 / (5 * s ^ 2) + 1 / (10 * s ^ 3) := by
  subst eBex eAex
  field_simp
  ring

end BigHardSpheresNearAHard
